import Mathlib

/-!
# Error sensitivities in extracting mobility and contact resistance from two thin-film transistors

Two thin-film transistors differ only in channel length, L₁ < L₂. At the same drain voltage vd and the same gate voltage above threshold v, they carry the currents i1 (short device) and i2 (long device). Premises: current is linear in vd, the mobility μ does not depend on v, channel resistance scales with length, and both devices have the same total contact resistance Rcs.

With lam = L₁/(L₂ − L₁), the short device has channel resistance rs = lam·(vd/i2 − vd/i1), and Rcs = vd/i1 − rs. Its transconductance is g = d(i1)/dv, and ns = v·g/i1. For width W and gate capacitance per area C, mus = WCμ/L₁ = 1/(v·rs). The ratio of the apparent mobility L₁g/(WC·vd) to μ is qs = ns·rs/(vd/i1).
-/

open Real

namespace ErrorSensitivitiesInExtractingMobilityAnd

/-- The relative change of the extracted mobility per relative change of the short device's current is −i2/(i1 − i2), with the other measured quantities held fixed. -/
theorem mobility_relative_sensitivity_to_short_device_current (v i1 i2 vd lam rs mus : ℝ) (hv : 0 < v) (hi1 : 0 < i1) (hi2 : 0 < i2) (hvd : 0 < vd)
    (hlam : 0 < lam) (hne : v * rs ≠ 0) (hne1 : mus ≠ 0)
    (hne2 : v * (lam * (vd / i2 - vd / i1)) ≠ 0) (hne3 : i1 - i2 ≠ 0)
    (ers : rs = lam * (vd / i2 - vd / i1)) (emus : mus = 1 / (v * rs)) :
    i1 * deriv (fun i1 ↦ 1 / (v * (lam * (vd / i2 - vd / i1)))) i1 / mus = (-i2) / (i1 - i2) := by
  subst emus ers
  have hder : HasDerivAt (fun i1 ↦ 1 / (v * (lam * (vd / i2 - vd / i1)))) _ i1 :=
    (hasDerivAt_const _ 1).fun_div (((((hasDerivAt_const _ vd).fun_div (hasDerivAt_id' _) (by positivity)).const_sub (vd / i2)).const_mul lam).const_mul v) hne2
  rw [hder.deriv]
  field_simp
  ring

/-- The relative change of the extracted mobility per relative change of the long device's current is i1/(i1 − i2), with the other measured quantities held fixed. -/
theorem mobility_relative_sensitivity_to_long_device_current (v i1 i2 vd lam rs mus : ℝ) (hv : 0 < v) (hi1 : 0 < i1) (hi2 : 0 < i2) (hvd : 0 < vd)
    (hlam : 0 < lam) (hne : v * rs ≠ 0) (hne1 : mus ≠ 0)
    (hne2 : v * (lam * (vd / i2 - vd / i1)) ≠ 0) (hne3 : i1 - i2 ≠ 0)
    (ers : rs = lam * (vd / i2 - vd / i1)) (emus : mus = 1 / (v * rs)) :
    i2 * deriv (fun i2 ↦ 1 / (v * (lam * (vd / i2 - vd / i1)))) i2 / mus = i1 / (i1 - i2) := by
  subst emus ers
  have hder : HasDerivAt (fun i2 ↦ 1 / (v * (lam * (vd / i2 - vd / i1)))) _ i2 :=
    (hasDerivAt_const _ 1).fun_div (((((hasDerivAt_const _ vd).fun_div (hasDerivAt_id' _) (by positivity)).sub_const (vd / i1)).const_mul lam).const_mul v) hne2
  rw [hder.deriv]
  field_simp
  ring

/-- The change of the extracted contact resistance per relative change of the short device's current is −(1 + lam) times that device's total resistance vd/i1. -/
theorem contact_resistance_sensitivity_to_short_device_current (i1 i2 vd lam : ℝ) (hi1 : 0 < i1) (hi2 : 0 < i2) (hvd : 0 < vd) (hlam : 0 < lam) :
    i1 * deriv (fun i1 ↦ vd / i1 - lam * (vd / i2 - vd / i1)) i1 = (-(1 + lam)) * vd / i1 := by
  have hder : HasDerivAt (fun i1 ↦ vd / i1 - lam * (vd / i2 - vd / i1)) _ i1 :=
    ((hasDerivAt_const _ vd).fun_div (hasDerivAt_id' _) (by positivity)).fun_sub ((((hasDerivAt_const _ vd).fun_div (hasDerivAt_id' _) (by positivity)).const_sub (vd / i2)).const_mul lam)
  rw [hder.deriv]
  field_simp
  ring

/-- The change of the extracted contact resistance per relative change of the long device's current is lam times that device's total resistance vd/i2. -/
theorem contact_resistance_sensitivity_to_long_device_current (i1 i2 vd lam : ℝ) (hi1 : 0 < i1) (hi2 : 0 < i2) (hvd : 0 < vd) (hlam : 0 < lam) :
    i2 * deriv (fun i2 ↦ vd / i1 - lam * (vd / i2 - vd / i1)) i2 = lam * vd / i2 := by
  have hder : HasDerivAt (fun i2 ↦ vd / i1 - lam * (vd / i2 - vd / i1)) _ i2 :=
    ((((hasDerivAt_const _ vd).fun_div (hasDerivAt_id' _) (by positivity)).sub_const (vd / i1)).const_mul lam).const_sub (vd / i1)
  rw [hder.deriv]
  field_simp
  ring

/-- The relative change of the ratio of apparent to extracted mobility per relative change of the short device's current is i2/(i1 − i2), with the transconductance and the other measured quantities held fixed. -/
theorem mobility_ratio_relative_sensitivity_to_short_device_current (v i1 i2 g vd lam ns rs qs : ℝ) (hv : 0 < v) (hi1 : 0 < i1) (hi2 : 0 < i2) (hg : 0 < g)
    (hvd : 0 < vd) (hlam : 0 < lam) (hne : qs ≠ 0) (hne1 : i1 - i2 ≠ 0)
    (ens : ns = v * g / i1) (ers : rs = lam * (vd / i2 - vd / i1))
    (eqs : qs = ns * rs / (vd / i1)) :
    i1 * deriv (fun i1 ↦ v * g / i1 * (lam * (vd / i2 - vd / i1)) / (vd / i1)) i1 / qs = i2 / (i1 - i2) := by
  subst eqs ers ens
  have hder : HasDerivAt (fun i1 ↦ v * g / i1 * (lam * (vd / i2 - vd / i1)) / (vd / i1)) _ i1 :=
    (((hasDerivAt_const _ (v * g)).fun_div (hasDerivAt_id' _) (by positivity)).fun_mul ((((hasDerivAt_const _ vd).fun_div (hasDerivAt_id' _) (by positivity)).const_sub (vd / i2)).const_mul lam)).fun_div ((hasDerivAt_const _ vd).fun_div (hasDerivAt_id' _) (by positivity)) (by positivity)
  rw [hder.deriv]
  field_simp
  ring

/-- The relative change of the ratio of apparent to extracted mobility per relative change of the long device's current is −i1/(i1 − i2), with the other measured quantities held fixed. -/
theorem mobility_ratio_relative_sensitivity_to_long_device_current (v i1 i2 g vd lam ns rs qs : ℝ) (hv : 0 < v) (hi1 : 0 < i1) (hi2 : 0 < i2) (hg : 0 < g)
    (hvd : 0 < vd) (hlam : 0 < lam) (hne : qs ≠ 0) (hne1 : i1 - i2 ≠ 0)
    (ens : ns = v * g / i1) (ers : rs = lam * (vd / i2 - vd / i1))
    (eqs : qs = ns * rs / (vd / i1)) :
    i2 * deriv (fun i2 ↦ v * g / i1 * (lam * (vd / i2 - vd / i1)) / (vd / i1)) i2 / qs = (-i1) / (i1 - i2) := by
  subst eqs ers ens
  have hder : HasDerivAt (fun i2 ↦ v * g / i1 * (lam * (vd / i2 - vd / i1)) / (vd / i1)) _ i2 :=
    (((((hasDerivAt_const _ vd).fun_div (hasDerivAt_id' _) (by positivity)).sub_const (vd / i1)).const_mul lam).const_mul (v * g / i1)).div_const (vd / i1)
  rw [hder.deriv]
  field_simp
  ring

/-- Let the logarithmic slope −d ln Rcs/d ln v be extracted as (ns·vd/i1 − rs)/Rcs. Its change per relative change of the transconductance is ns·(vd/i1)/Rcs, with the other measured quantities held fixed. -/
theorem contact_resistance_log_slope_sensitivity_to_transconductance (v i1 i2 g vd lam rs Rcs ns : ℝ) (hv : 0 < v) (hi1 : 0 < i1) (hi2 : 0 < i2) (hg : 0 < g)
    (hvd : 0 < vd) (hlam : 0 < lam) (hne : vd / i1 - lam * (vd / i2 - vd / i1) ≠ 0)
    (hne1 : Rcs ≠ 0) (ers : rs = lam * (vd / i2 - vd / i1)) (eRcs : Rcs = vd / i1 - rs)
    (ens : ns = v * g / i1) :
    g * deriv (fun g ↦ (v * g / i1 * vd / i1 - lam * (vd / i2 - vd / i1)) / (vd / i1 - lam * (vd / i2 - vd / i1))) g = ns * (vd / i1) / Rcs := by
  subst ens eRcs ers
  have hder : HasDerivAt (fun g ↦ (v * g / i1 * vd / i1 - lam * (vd / i2 - vd / i1)) / (vd / i1 - lam * (vd / i2 - vd / i1))) _ g :=
    ((((((hasDerivAt_id' _).const_mul v).div_const i1).mul_const vd).div_const i1).sub_const (lam * (vd / i2 - vd / i1))).div_const (vd / i1 - lam * (vd / i2 - vd / i1))
  rw [hder.deriv]
  ring

/-- Let the logarithmic slope −d ln Rcs/d ln v be extracted as (ns·vd/i1 − rs)/Rcs. Its change per relative change of the value used for v is ns·(vd/i1)/Rcs, with the currents, the transconductance and the drain voltage held fixed. -/
theorem contact_resistance_log_slope_sensitivity_to_gate_overdrive (v i1 i2 g vd lam rs Rcs ns : ℝ) (hv : 0 < v) (hi1 : 0 < i1) (hi2 : 0 < i2) (hg : 0 < g)
    (hvd : 0 < vd) (hlam : 0 < lam) (hne : vd / i1 - lam * (vd / i2 - vd / i1) ≠ 0)
    (hne1 : Rcs ≠ 0) (ers : rs = lam * (vd / i2 - vd / i1)) (eRcs : Rcs = vd / i1 - rs)
    (ens : ns = v * g / i1) :
    v * deriv (fun v ↦ (v * g / i1 * vd / i1 - lam * (vd / i2 - vd / i1)) / (vd / i1 - lam * (vd / i2 - vd / i1))) v = ns * (vd / i1) / Rcs := by
  subst ens eRcs ers
  have hder : HasDerivAt (fun v ↦ (v * g / i1 * vd / i1 - lam * (vd / i2 - vd / i1)) / (vd / i1 - lam * (vd / i2 - vd / i1))) _ v :=
    ((((((hasDerivAt_id' _).mul_const g).div_const i1).mul_const vd).div_const i1).sub_const (lam * (vd / i2 - vd / i1))).div_const (vd / i1 - lam * (vd / i2 - vd / i1))
  rw [hder.deriv]
  ring

end ErrorSensitivitiesInExtractingMobilityAnd
